import Mathlib

/-!
# Critical radius and nucleation barrier of a metal monolayer island in electrodeposition

A circular metal island, one atom high, forms on a foreign substrate from a solution of the metal's ions. Its work of formation at radius r is 2πrg − πr²y/a, where a is the area per atom, g the step energy per length of edge and y > 0 the net driving energy per atom.

The driving energy is y = b·v − a·w. Here b is the positive magnitude of the charge transferred per atom, and v > 0 is the overpotential: the equilibrium potential of the bulk metal minus the electrode potential. The excess interfacial energy per area, w, is the sum of the island–electrolyte and substrate–island energies minus the substrate–electrolyte energy; it is taken as positive here. The model assumes that a, g and w do not depend on r or v. A critical island exists for b·v > a·w.
-/

open Real

namespace CriticalRadiusAndNucleationBarrierOf

/-- The derivative of the work of formation with respect to the island radius is zero at the critical radius a·g/y. -/
theorem deriv_work_eq_zero_at_critical_radius (a g y : ℝ) (ha : 0 < a) (hg : 0 < g) (hy : 0 < y) :
    deriv (fun r ↦ 2 * π * r * g - π * r ^ 2 * y / a) (a * g / y) = 0 := by
  have hder : HasDerivAt (fun r ↦ 2 * π * r * g - π * r ^ 2 * y / a) _ (a * g / y) :=
    (((hasDerivAt_id' _).const_mul (2 * π)).mul_const g).fun_sub (((((hasDerivAt_id' _).fun_pow 2).const_mul π).mul_const y).div_const a)
  rw [hder.deriv]
  grind

/-- At the critical radius a·g/y, the work of formation equals π·a·g²/y. -/
theorem work_at_critical_radius (a g y : ℝ) (ha : 0 < a) (hg : 0 < g) (hy : 0 < y) :
    2 * π * (a * g / y) * g - π * (a * g / y) ^ 2 * y / a = π * a * g ^ 2 / y := by
  field_simp
  ring

/-- The derivative of the nucleation barrier with respect to the overpotential is minus the charge b per atom times the number of atoms in the critical island, its area divided by a. -/
theorem deriv_barrier_wrt_overpotential (a g b v w : ℝ) (ha : 0 < a) (hg : 0 < g) (hb : 0 < b) (hv : 0 < v) (hw : 0 < w)
    (hne : b * v - a * w ≠ 0) :
    deriv (fun v ↦ π * a * g ^ 2 / (b * v - a * w)) v = (-b) * π * (a * g / (b * v - a * w)) ^ 2 / a := by
  have hder : HasDerivAt (fun v ↦ π * a * g ^ 2 / (b * v - a * w)) _ v :=
    (hasDerivAt_const _ (π * a * g ^ 2)).fun_div (((hasDerivAt_id' _).const_mul b).sub_const (a * w)) hne
  rw [hder.deriv]
  field_simp
  ring

/-- The derivative of the nucleation barrier with respect to the excess interfacial energy per area is the area of the critical island. -/
theorem deriv_barrier_wrt_interfacial_energy (a g b v w : ℝ) (ha : 0 < a) (hg : 0 < g) (hb : 0 < b) (hv : 0 < v) (hw : 0 < w)
    (hne : b * v - a * w ≠ 0) :
    deriv (fun w ↦ π * a * g ^ 2 / (b * v - a * w)) w = π * (a * g / (b * v - a * w)) ^ 2 := by
  have hder : HasDerivAt (fun w ↦ π * a * g ^ 2 / (b * v - a * w)) _ w :=
    (hasDerivAt_const _ (π * a * g ^ 2)).fun_div (((hasDerivAt_id' _).const_mul a).const_sub (b * v)) hne
  rw [hder.deriv]
  field_simp
  ring

end CriticalRadiusAndNucleationBarrierOf
